import Mathlib

/-!
# Electron and hole optical cross-sections of a deep level from photocapacitance

Sub-gap light of constant photon flux Ps empties and refills two-state traps in a junction's depletion layer, with electron and hole emission cross-sections sn and sp. The filled fraction f obeys df/dt = sp·Ps·(1 − f) − sn·Ps·f, t being time. Gs = Ps·(sn + sp) is the relaxation rate, finf the plateau occupancy, and fsol the occupancy starting from f0.

The capacitance signal 1/Cᵢ² − 1/C², with Cᵢ the capacitance at f = 1, is taken as Ks·(1 − f). Starting from full traps it is Ssym, with plateau Splat. A calibration leaving filled fraction fc has plateau Ks·(1 − fc); rapp is Splat divided by this.

Additional constant emptying and filling rates da and db (thermal emission, capture) change the relaxation rate to Gd, the plateau occupancy to fd, and the occupancy starting from full traps to fdark.
-/

open Real

namespace ElectronAndHoleOpticalCrossSections

/-- The occupancy fsol = finf + (f0 − finf)·exp(−Gs·t), with finf = sp/(sn + sp), satisfies the rate equation df/dt = sp·Ps·(1 − f) − sn·Ps·f for t > 0. -/
theorem exponential_occupancy_solves_rate_equation (Ps sn sp t f0 Gs finf fsol : ℝ) (hPs : 0 < Ps) (hsn : 0 < sn) (hsp : 0 < sp)
    (ht : 0 < t) (hf0 : 0 < f0) (eGs : Gs = Ps * (sn + sp)) (efinf : finf = sp / (sn + sp))
    (efsol : fsol = finf + (f0 - finf) * exp ((-Gs) * t)) :
    deriv (fun t ↦ sp / (sn + sp) + (f0 - sp / (sn + sp)) * exp ((-(Ps * (sn + sp))) * t)) t = sp * Ps * (1 - fsol) - sn * Ps * fsol := by
  subst efsol efinf eGs
  have hder : HasDerivAt (fun t ↦ sp / (sn + sp) + (f0 - sp / (sn + sp)) * exp ((-(Ps * (sn + sp))) * t)) _ t :=
    (((hasDerivAt_id' _).const_mul (-(Ps * (sn + sp)))).exp.const_mul (f0 - sp / (sn + sp))).const_add (sp / (sn + sp))
  rw [hder.deriv]
  field_simp
  ring

/-- At t = 0 the exponentially relaxing occupancy equals f0. -/
theorem exponential_occupancy_starts_at_initial_value (Ps sn sp f0 : ℝ) (hPs : 0 < Ps) (hsn : 0 < sn) (hsp : 0 < sp) (hf0 : 0 < f0) :
    sp / (sn + sp) + (f0 - sp / (sn + sp)) * exp ((-(Ps * (sn + sp))) * 0) = f0 := by
  norm_num

/-- The relaxation rate times the empty fraction at the plateau, divided by the photon flux, equals the electron cross-section: Gs·(1 − finf)/Ps = sn. -/
theorem electron_cross_section_from_rate_and_plateau (Ps sn sp Gs finf : ℝ) (hPs : 0 < Ps) (hsn : 0 < sn) (hsp : 0 < sp)
    (eGs : Gs = Ps * (sn + sp)) (efinf : finf = sp / (sn + sp)) :
    Gs * (1 - finf) / Ps = sn := by
  subst efinf eGs
  field_simp
  ring

/-- The relaxation rate times the filled fraction at the plateau, divided by the photon flux, equals the hole cross-section: Gs·finf/Ps = sp. -/
theorem hole_cross_section_from_rate_and_plateau (Ps sn sp Gs finf : ℝ) (hPs : 0 < Ps) (hsn : 0 < sn) (hsp : 0 < sp)
    (eGs : Gs = Ps * (sn + sp)) (efinf : finf = sp / (sn + sp)) :
    Gs * finf / Ps = sp := by
  subst efinf eGs
  field_simp

/-- For initially full traps, the capacitance signal is Splat·(1 − exp(−Gs·t)), with plateau Splat = Ks·sn/(sn + sp). -/
theorem signal_from_full_traps_is_single_exponential (Ps sn sp t Ks Gs Splat Ssym : ℝ) (hPs : 0 < Ps) (hsn : 0 < sn) (hsp : 0 < sp)
    (ht : 0 < t) (hKs : 0 < Ks) (eGs : Gs = Ps * (sn + sp))
    (eSplat : Splat = Ks * sn / (sn + sp))
    (eSsym : Ssym = Ks * (1 - (sp / (sn + sp) + (1 - sp / (sn + sp)) * exp ((-(Ps * (sn + sp))) * t)))) :
    Ssym = Splat * (1 - exp ((-Gs) * t)) := by
  subst eSsym eSplat eGs
  field_simp
  ring

/-- For initially full traps, the relative distance of the signal from its plateau, 1 − Ssym/Splat, equals exp(−Gs·t). -/
theorem relative_distance_to_signal_plateau_decays_exponentially (Ps sn sp t Ks Gs Splat Ssym : ℝ) (hPs : 0 < Ps) (hsn : 0 < sn) (hsp : 0 < sp)
    (ht : 0 < t) (hKs : 0 < Ks) (eGs : Gs = Ps * (sn + sp))
    (eSplat : Splat = Ks * sn / (sn + sp))
    (eSsym : Ssym = Ks * (1 - (sp / (sn + sp) + (1 - sp / (sn + sp)) * exp ((-(Ps * (sn + sp))) * t)))) :
    1 - Ssym / Splat = exp ((-Gs) * t) := by
  subst eSsym eSplat eGs
  field_simp
  ring

/-- If the calibration leaves a filled fraction fc, the apparent electron cross-section rapp·Gs/Ps equals sn/(1 − fc). -/
theorem apparent_electron_cross_section_with_incomplete_calibration (Ps sn sp Ks fc Gs Splat rapp : ℝ) (hPs : 0 < Ps) (hsn : 0 < sn) (hsp : 0 < sp)
    (hKs : 0 < Ks) (hfc : 0 < fc) (hne : Ks * (1 - fc) ≠ 0) (hne1 : 1 - fc ≠ 0)
    (eGs : Gs = Ps * (sn + sp)) (eSplat : Splat = Ks * sn / (sn + sp))
    (erapp : rapp = Splat / (Ks * (1 - fc))) :
    rapp * Gs / Ps = sn / (1 - fc) := by
  subst erapp eSplat eGs
  field_simp

/-- If the calibration leaves a filled fraction fc, the apparent hole cross-section (1 − rapp)·Gs/Ps equals sp − fc·sn/(1 − fc). -/
theorem apparent_hole_cross_section_with_incomplete_calibration (Ps sn sp Ks fc Gs Splat rapp : ℝ) (hPs : 0 < Ps) (hsn : 0 < sn) (hsp : 0 < sp)
    (hKs : 0 < Ks) (hfc : 0 < fc) (hne : Ks * (1 - fc) ≠ 0) (hne1 : 1 - fc ≠ 0)
    (eGs : Gs = Ps * (sn + sp)) (eSplat : Splat = Ks * sn / (sn + sp))
    (erapp : rapp = Splat / (Ks * (1 - fc))) :
    (1 - rapp) * Gs / Ps = sp - fc * sn / (1 - fc) := by
  subst erapp eSplat eGs
  field_simp
  ring

/-- The occupancy fdark = fd + (1 − fd)·exp(−Gd·t), with Gd = Ps·(sn + sp) + da + db and fd = (sp·Ps + db)/Gd, satisfies for t > 0 the rate equation with filling rate sp·Ps + db and emptying rate sn·Ps + da. -/
theorem exponential_occupancy_solves_rate_equation_with_extra_rates (Ps sn sp t da db Gd fd fdark : ℝ) (hPs : 0 < Ps) (hsn : 0 < sn) (hsp : 0 < sp)
    (ht : 0 < t) (hda : 0 < da) (hdb : 0 < db) (eGd : Gd = Ps * (sn + sp) + da + db)
    (efd : fd = (sp * Ps + db) / Gd) (efdark : fdark = fd + (1 - fd) * exp ((-Gd) * t)) :
    deriv (fun t ↦ (sp * Ps + db) / (Ps * (sn + sp) + da + db) + (1 - (sp * Ps + db) / (Ps * (sn + sp) + da + db)) * exp ((-(Ps * (sn + sp) + da + db)) * t)) t = (sp * Ps + db) * (1 - fdark) - (sn * Ps + da) * fdark := by
  subst efdark efd eGd
  have hder : HasDerivAt (fun t ↦ (sp * Ps + db) / (Ps * (sn + sp) + da + db) + (1 - (sp * Ps + db) / (Ps * (sn + sp) + da + db)) * exp ((-(Ps * (sn + sp) + da + db)) * t)) _ t :=
    (((hasDerivAt_id' _).const_mul (-(Ps * (sn + sp) + da + db))).exp.const_mul (1 - (sp * Ps + db) / (Ps * (sn + sp) + da + db))).const_add ((sp * Ps + db) / (Ps * (sn + sp) + da + db))
  rw [hder.deriv]
  field_simp
  ring

/-- With the additional emptying and filling rates, the electron cross-section inferred from rate and plateau, (1 − fd)·Gd/Ps, equals sn + da/Ps. -/
theorem apparent_electron_cross_section_with_extra_rates (Ps sn sp da db Gd fd : ℝ) (hPs : 0 < Ps) (hsn : 0 < sn) (hsp : 0 < sp) (hda : 0 < da)
    (hdb : 0 < db) (eGd : Gd = Ps * (sn + sp) + da + db) (efd : fd = (sp * Ps + db) / Gd) :
    (1 - fd) * Gd / Ps = sn + da / Ps := by
  subst efd eGd
  field_simp
  ring

/-- With the additional emptying and filling rates, the hole cross-section inferred from rate and plateau, fd·Gd/Ps, equals sp + db/Ps. -/
theorem apparent_hole_cross_section_with_extra_rates (Ps sn sp da db Gd fd : ℝ) (hPs : 0 < Ps) (hsn : 0 < sn) (hsp : 0 < sp) (hda : 0 < da)
    (hdb : 0 < db) (eGd : Gd = Ps * (sn + sp) + da + db) (efd : fd = (sp * Ps + db) / Gd) :
    fd * Gd / Ps = sp + db / Ps := by
  subst efd eGd
  field_simp

end ElectronAndHoleOpticalCrossSections
